import Mathlib

/-!
# Elastic constants and relaxation energy in a zinc-blende (Al,Ga)As virtual crystal

Al (σ = +1) and Ga (σ = −1) occupy the cation sites of a zinc-blende crystal, treated as a perturbation of the averaged (virtual) crystal. Its elastic constants are c1 = C₁₁, c2 = C₁₂ and c4 = C₄₄, its bulk modulus is Bs, and vol is the primitive-cell volume Ω. The longitudinal stiffness is c1 along [001] and (c1 + c2)/2 + c4 along [110]. With K the energy coefficient linear in σ, t = τ = −∂K/∂Ω is the first-order pressure in a fixed cell per unit mean σ.

In a model [001] stack, dd is the spacing between successive cation planes. Neighbouring cation and anion planes are joined by springs of stiffness km, whose natural length changes by sm·σ. The values of km and sm, matched to a uniform stretch, are premises. The quantities c1, c2, c4, t, vol and dd are assumed positive.
-/

open Real

namespace ElasticConstantsAndRelaxationEnergyIn

/-- With the bulk modulus B = (C₁₁ + 2C₁₂)/3, the longitudinal stiffness along [001] satisfies C₁₁ − B = 2(C₁₁ − C₁₂)/3. -/
theorem stiffness_001_minus_bulk_modulus (c1 c2 Bs : ℝ) (hc1 : 0 < c1) (hc2 : 0 < c2) (eBs : Bs = (c1 + 2 * c2) / 3) :
    c1 - Bs = 2 * (c1 - c2) / 3 := by
  subst eBs
  ring

/-- The longitudinal stiffness along [110], (C₁₁ + C₁₂)/2 + C₄₄, minus the bulk modulus B = (C₁₁ + 2C₁₂)/3 equals (C₁₁ − C₁₂)/6 + C₄₄. -/
theorem stiffness_110_minus_bulk_modulus (c1 c2 c4 Bs : ℝ) (hc1 : 0 < c1) (hc2 : 0 < c2) (hc4 : 0 < c4)
    (eBs : Bs = (c1 + 2 * c2) / 3) :
    (c1 + c2) / 2 + c4 - Bs = (c1 - c2) / 6 + c4 := by
  subst eBs
  ring

/-- For km = 2ΩC₁₁/dd² and sm = Ωτ/(km·dd), the relaxation term 2·km·sm² of the spring model equals Ωτ²/C₁₁, the relaxation term of local elasticity along [001]. -/
theorem matched_spring_relaxation_term_eq_elastic_term_001 (c1 t vol dd km sm : ℝ) (hc1 : 0 < c1) (ht : 0 < t) (hvol : 0 < vol) (hdd : 0 < dd)
    (ekm : km = 2 * vol * c1 / dd ^ 2) (esm : sm = vol * t / (km * dd)) :
    2 * km * sm ^ 2 = vol * t ^ 2 / c1 := by
  subst esm ekm
  field_simp

end ElasticConstantsAndRelaxationEnergyIn
